import Mathlib

/-!
# Bose–Einstein and Varshni band-gap shifts: local exponents, slopes and errors of limiting forms

At temperature T > 0 a semiconductor's band gap lies below its zero-temperature value by a shift. Two laws with positive constant parameters are premises: the Bose–Einstein shift 2a_B/(exp(Θ/T)−1) and the Varshni shift αT²/(T+β).

In the theorems, t = T/Θ is the reduced temperature and x = Θ/T its reciprocal. In units of 2a_B the shifts are b = 1/(exp(x)−1) and v = gA·t²/(t+gB), where gA = αΘ/(2a_B) and gB = β/Θ. The matched Varshni law has gA = 1 and gB = 1/2, so that v shares the high-temperature asymptote t−1/2 with b.

For the unreduced Varshni law, Tq is the temperature T, a is the coefficient α, and Q is the Varshni temperature β. The local exponent of a shift S is d(ln S)/d(ln T). Slopes are derivatives with respect to t.
-/

open Real

namespace BoseEinsteinAndVarshniBandGap

/-- The reduced Varshni shift equals the straight line gA·t − gA·gB plus the remainder gA·gB²/(t + gB). -/
theorem varshni_shift_eq_line_plus_remainder (t gA gB : ℝ) (ht : 0 < t) (hgA : 0 < gA) (hgB : 0 < gB) :
    gA * t ^ 2 / (t + gB) = gA * t - gA * gB + gA * gB ^ 2 / (t + gB) := by
  field_simp
  ring

/-- At t = 1/x the matched Varshni shift t²/(t + 1/2) equals 1/(x + x²/2). -/
theorem matched_varshni_shift_in_inverse_temperature (x : ℝ) (hx : 0 < x) :
    (1 / x) ^ 2 / (1 / x + 1 / 2) = 1 / (x + x ^ 2 / 2) := by
  field_simp

/-- The local exponent t·d(ln b)/dt of the Bose–Einstein shift, evaluated at t = 1/x, equals x/(1 − exp(−x)). -/
theorem bose_einstein_local_exponent (x : ℝ) (hx : 0 < x) (hne : exp (1 / (1 / x)) - 1 ≠ 0) (hne1 : 1 - exp (-x) ≠ 0) :
    1 / x * deriv (fun t ↦ log (1 / (exp (1 / t) - 1))) (1 / x) = x / (1 - exp (-x)) := by
  have hder : HasDerivAt (fun t ↦ log (1 / (exp (1 / t) - 1))) _ (1 / x) :=
    ((hasDerivAt_const _ 1).fun_div (((hasDerivAt_const _ 1).fun_div (hasDerivAt_id' _) (by positivity)).exp.sub_const 1) (by positivity)).log (by positivity)
  rw [hder.deriv]
  simp only [Real.exp_add, Real.exp_sub, Real.exp_neg]
  field_simp
  ring

/-- The local exponent of the Varshni shift a·Tq²/(Tq + Q) equals (Tq + 2Q)/(Tq + Q). -/
theorem varshni_local_exponent (Tq Q a : ℝ) (hTq : 0 < Tq) (hQ : 0 < Q) (ha : 0 < a) :
    Tq * deriv (fun Tq ↦ log (a * Tq ^ 2 / (Tq + Q))) Tq = (Tq + 2 * Q) / (Tq + Q) := by
  have hder : HasDerivAt (fun Tq ↦ log (a * Tq ^ 2 / (Tq + Q))) _ Tq :=
    ((((hasDerivAt_id' _).fun_pow 2).const_mul a).fun_div ((hasDerivAt_id' _).add_const Q) (by positivity)).log (by positivity)
  rw [hder.deriv]
  field_simp
  ring

/-- With p = (Tq + 2Q)/(Tq + Q) the Varshni local exponent, (p − 1)/(2 − p) equals the temperature ratio Q/Tq. -/
theorem varshni_temperature_ratio_from_local_exponent (Tq Q : ℝ) (hTq : 0 < Tq) (hQ : 0 < Q) (hne : 2 - (Tq + 2 * Q) / (Tq + Q) ≠ 0) :
    ((Tq + 2 * Q) / (Tq + Q) - 1) / (2 - (Tq + 2 * Q) / (Tq + Q)) = Q / Tq := by
  grind

/-- The derivative of the matched Varshni shift with respect to t is 1 − 1/(2t + 1)². -/
theorem matched_varshni_slope (t : ℝ) (ht : 0 < t) :
    deriv (fun t ↦ t ^ 2 / (t + 1 / 2)) t = 1 - 1 / (2 * t + 1) ^ 2 := by
  have hder : HasDerivAt (fun t ↦ t ^ 2 / (t + 1 / 2)) _ t :=
    ((hasDerivAt_id' _).fun_pow 2).fun_div ((hasDerivAt_id' _).add_const (1 / 2)) (by positivity)
  rw [hder.deriv]
  field_simp
  ring

/-- At t = 1/x the matched Varshni slope 1 − 1/(2t + 1)² equals 4(1 + x)/(2 + x)². -/
theorem matched_varshni_slope_in_inverse_temperature (x : ℝ) (hx : 0 < x) :
    1 - 1 / (2 * (1 / x) + 1) ^ 2 = 4 * (1 + x) / (2 + x) ^ 2 := by
  field_simp
  ring

/-- The expression 4(1 + x)/(2 + x)² for the matched Varshni slope minus the expression x²/(2(cosh x − 1)) for the Bose–Einstein slope equals 8(1 + x)(cosh x − 1) − x²(2 + x)² divided by 2(2 + x)²(cosh x − 1). -/
theorem slope_difference_over_common_denominator (x : ℝ) (hx : 0 < x) (hne : 2 * (cosh x - 1) ≠ 0)
    (hne1 : 2 * (2 + x) ^ 2 * (cosh x - 1) ≠ 0) :
    4 * (1 + x) / (2 + x) ^ 2 - x ^ 2 / (2 * (cosh x - 1)) = (8 * (1 + x) * (cosh x - 1) - x ^ 2 * (2 + x) ^ 2) / (2 * (2 + x) ^ 2 * (cosh x - 1)) := by
  grind

/-- The Bose–Einstein shift b exceeds its low-temperature form exp(−x) by the relative amount exp(−x). Division by b is written as multiplication by exp(x) − 1. -/
theorem bose_einstein_cold_form_relative_error (x : ℝ) (hx : 0 < x) (hne : exp x - 1 ≠ 0) :
    (1 / (exp x - 1) - exp (-x)) * (exp x - 1) = exp (-x) := by
  simp only [Real.exp_add, Real.exp_sub, Real.exp_neg]
  field_simp
  ring

/-- The low-temperature form 2t² exceeds the matched Varshni shift v by the relative amount (2t² − v)/v = 2t. -/
theorem matched_varshni_cold_form_relative_error (t : ℝ) (ht : 0 < t) :
    (2 * t ^ 2 - t ^ 2 / (t + 1 / 2)) / (t ^ 2 / (t + 1 / 2)) = 2 * t := by
  field_simp
  ring

/-- The matched Varshni shift v exceeds the straight line t − 1/2 by the relative amount (v − (t − 1/2))/v = 1/(4t²). -/
theorem matched_varshni_asymptote_relative_error (t : ℝ) (ht : 0 < t) :
    (t ^ 2 / (t + 1 / 2) - (t - 1 / 2)) / (t ^ 2 / (t + 1 / 2)) = 1 / (4 * t ^ 2) := by
  field_simp
  ring

end BoseEinsteinAndVarshniBandGap
